import Mathlib

/-!
# Two-dimensional electron gas near a charged sheet: Boltzmann steady state and dielectric boundary

A two-dimensional electron gas at z = 0 scatters elastically off random charges in the plane z = dd.

Transport: an electric field ℰ lies along x and a magnetic field B along z. To first order in ℰ, the distribution is f₀ + (−∂f₀/∂E)g, with f₀ the equilibrium distribution and E the energy. Collisions relax the first angular harmonic of g in the transport lifetime τ_tr. Here ph is the wave vector's angle from x, w = ω_c·τ_tr with cyclotron frequency ω_c = eB/m, and g is in units of e·v_F·ℰ·τ_tr (v_F: Fermi velocity).

Electrostatics: the relative permittivity is e1 for z < dd and e2 for z > dd; κ = (e1 − e2)/(e1 + e2). The potential of a charge +e at z = 0 is Fourier transformed in the plane, with wave number q, and given in units of e/(2ε₀·e1·q).
-/

open Real

namespace TwoDimensionalElectronGasNearA

/-- For w > 0, the function g(ph) = −(cos ph + w sin ph)/(1 + w²) satisfies w·dg/dph + cos ph = −g, the steady linearized Boltzmann equation with collision term −g. -/
theorem first_harmonic_solves_steady_boltzmann_equation (w ph : ℝ) (hw : 0 < w) :
    w * deriv (fun ph ↦ (-(cos ph + w * sin ph)) / (1 + w ^ 2)) ph + cos ph = (cos ph + w * sin ph) / (1 + w ^ 2) := by
  have hder : HasDerivAt (fun ph ↦ (-(cos ph + w * sin ph)) / (1 + w ^ 2)) _ ph :=
    ((hasDerivAt_id' _).cos.fun_add ((hasDerivAt_id' _).sin.const_mul w)).fun_neg.div_const (1 + w ^ 2)
  rw [hder.deriv]
  field_simp
  ring

/-- For positive q, dd, e1 and e2, take the potential exp(−qz) + κ·exp(−q(2dd − z)) just below the boundary and (1 + κ)·exp(−qz) above it. At z = dd, e1 times the z-derivative of the first equals e2 times the z-derivative of the second, so the normal displacement is continuous. -/
theorem normal_displacement_continuous_at_dielectric_boundary (q dd e1 e2 : ℝ) (hq : 0 < q) (hdd : 0 < dd) (he1 : 0 < e1) (he2 : 0 < e2) :
    e1 * deriv (fun z ↦ exp ((-q) * z) + (e1 - e2) / (e1 + e2) * exp ((-q) * (2 * dd - z))) dd = e2 * deriv (fun z ↦ (1 + (e1 - e2) / (e1 + e2)) * exp ((-q) * z)) dd := by
  have hder1 : HasDerivAt (fun z ↦ exp ((-q) * z) + (e1 - e2) / (e1 + e2) * exp ((-q) * (2 * dd - z))) _ dd :=
    ((hasDerivAt_id' _).const_mul (-q)).exp.fun_add ((((hasDerivAt_id' _).const_sub (2 * dd)).const_mul (-q)).exp.const_mul ((e1 - e2) / (e1 + e2)))
  have hder2 : HasDerivAt (fun z ↦ (1 + (e1 - e2) / (e1 + e2)) * exp ((-q) * z)) _ dd :=
    ((hasDerivAt_id' _).const_mul (-q)).exp.const_mul (1 + (e1 - e2) / (e1 + e2))
  rw [hder1.deriv, hder2.deriv]
  field_simp
  ring

end TwoDimensionalElectronGasNearA
